import Mathlib

/-!
# Charge pumping: the falling gate edge and the electron emission level

The gate voltage of an n-channel transistor falls linearly from VH to VL in the fall time tf. It passes the threshold voltage VT and then the flat-band voltage VB; all four voltages are taken as positive. Between VT and VB, interface traps emit electrons without recapture, and tt is the duration of this emission.

A trap at energy E emits at the rate ν exp[−(Ec − E)/(kk·Tt)], where Ec is the conduction band edge, kk Boltzmann's constant and Tt the temperature. The prefactor is ν = CC·Tt², with CC independent of temperature, as for a constant capture cross-section and effective mass. The emission level is the energy at which the emission rate times tt equals one. Its depth below Ec is kk·Tt·ln(CC·Tt²·tt).
-/

open Real

namespace ChargePumpingTheFallingGateEdge

/-- On the linear falling edge, the gate voltage equals the threshold voltage VT at the time tf·(VH − VT)/(VH − VL) after the start of the edge. -/
theorem gate_voltage_eq_threshold_at_crossing_time (VH VL VT tf : ℝ) (hVH : 0 < VH) (hVL : 0 < VL) (hVT : 0 < VT) (htf : 0 < tf)
    (hne : VH - VL ≠ 0) :
    VH - (VH - VL) * (tf * (VH - VT) / (VH - VL)) / tf = VT := by
  field_simp
  ring

/-- When the time tf·(VT − VB)/(VH − VL) has passed since the threshold crossing, the gate voltage equals the flat-band voltage VB. -/
theorem gate_voltage_eq_flat_band_after_emission_time (VH VL VT VB tf : ℝ) (hVH : 0 < VH) (hVL : 0 < VL) (hVT : 0 < VT) (hVB : 0 < VB)
    (htf : 0 < tf) (hne : VH - VL ≠ 0) :
    VH - (VH - VL) * (tf * (VH - VT) / (VH - VL) + tf * (VT - VB) / (VH - VL)) / tf = VB := by
  field_simp
  ring

/-- At fixed emission time tt, the derivative of the emission level's depth below the conduction band edge with respect to temperature is kk·ln(CC·Tt²·tt) + 2·kk. -/
theorem deriv_emission_level_depth_wrt_temperature (tt kk Tt CC : ℝ) (htt : 0 < tt) (hkk : 0 < kk) (hTt : 0 < Tt) (hCC : 0 < CC) :
    deriv (fun Tt ↦ kk * Tt * log (CC * Tt ^ 2 * tt)) Tt = kk * log (CC * Tt ^ 2 * tt) + 2 * kk := by
  have hder : HasDerivAt (fun Tt ↦ kk * Tt * log (CC * Tt ^ 2 * tt)) _ Tt :=
    ((hasDerivAt_id' _).const_mul kk).fun_mul (((((hasDerivAt_id' _).fun_pow 2).const_mul CC).mul_const tt).log (by positivity))
  rw [hder.deriv]
  field_simp
  ring

end ChargePumpingTheFallingGateEdge
